import Mathlib

/-!
# Two identities for the Wigner rotation of a divergent electron beam

Two successive boosts of rapidities η₁ and η₂ rotate an electron's spin by the Wigner angle. Let t = tanh(η₁/2)·tanh(η₂/2), assumed positive. For perpendicular boosts the angle ε₀ obeys tan(ε₀/2) = t. The theorems use Dt = 1 + t², Ss = 2t/Dt = sin ε₀ and As = 2t²/Dt = 1 − cos ε₀.

Consider a monoenergetic beam along z, with the second boost along x. An electron whose direction has small transverse components (a, b) undergoes, relative to the axial ray, an extra rotation with first-order rotation vector (As·b, −As·a, −Ss·b). For an axially symmetric beam with ⟨a²⟩ = ⟨b²⟩ = α², the mean square angle of this first-order rotation is α²(2·As² + Ss²). This setting is taken as given; the theorems prove algebraic identities between As and Ss.
-/

open Real

namespace TwoIdentitiesForTheWignerRotation

/-- The sine Ss of the Wigner angle for perpendicular boosts and As, one minus its cosine, satisfy Ss² = As(2 − As). -/
theorem sin_sq_wigner_angle_in_terms_of_one_sub_cos (t Dt As Ss : ℝ) (ht : 0 < t) (eDt : Dt = 1 + t ^ 2) (eAs : As = 2 * t ^ 2 / Dt)
    (eSs : Ss = 2 * t / Dt) :
    Ss ^ 2 = As * (2 - As) := by
  subst eSs eAs eDt
  field_simp
  ring

/-- The sum 2·As² + Ss², which is the coefficient of α² in the mean square angle of the extra rotation relative to the axial ray, equals As(As + 2). -/
theorem mean_square_extra_rotation_coefficient_eq (t Dt As Ss : ℝ) (ht : 0 < t) (eDt : Dt = 1 + t ^ 2) (eAs : As = 2 * t ^ 2 / Dt)
    (eSs : Ss = 2 * t / Dt) :
    2 * As ^ 2 + Ss ^ 2 = As * (As + 2) := by
  subst eSs eAs eDt
  field_simp
  ring

end TwoIdentitiesForTheWignerRotation
